import Mathlib

/-!
# Two-state model of a hydrogen bond: slope of the lower adiabatic surface and red shift of the OH stretch

In a two-state model of phenol hydrogen-bonded to an acceptor, the proton, with coordinate x, has the diabatic energies V₁ = ks·(x + xs)²/2 on phenol and V₂ = ks·(x − xs)²/2 + 2·bs on the acceptor. Here ks is the common force constant, xs is half the distance between the two minima, and bs is half their energy offset. A constant matrix element Dl couples the states. With gs = (V₂ − V₁)/2 = bs − ks·xs·x and half the adiabatic gap Rs = √(gs² + Dl²), the proton moves on the lower adiabatic surface E = ks·(x² + xs²)/2 + bs − Rs.

In the harmonic approximation, binding lowers the curvature at the minimum by the fraction 1 − (ν/ν₀)², where ν and ν₀ are the OH stretching wavenumbers of bound and free phenol. The symbol t = 1 − ν/ν₀ is the relative red shift.
-/

open Real

namespace TwoStateModelOfAHydrogen

/-- For positive ks, xs, Dl and bs, the derivative of the lower adiabatic energy E with respect to the proton coordinate x is ks·x + ks·xs·gs/Rs. -/
theorem lower_adiabatic_surface_slope (x ks xs Dl bs gs Rs : ℝ) (hks : 0 < ks) (hxs : 0 < xs) (hDl : 0 < Dl) (hbs : 0 < bs)
    (hne : Rs ≠ 0) (egs : gs = bs - ks * xs * x) (eRs : Rs = √(gs ^ 2 + Dl ^ 2)) :
    deriv (fun x ↦ ks * (x ^ 2 + xs ^ 2) / 2 + bs - √((bs - ks * xs * x) ^ 2 + Dl ^ 2)) x = ks * x + ks * xs * gs / Rs := by
  subst eRs egs
  have hder : HasDerivAt (fun x ↦ ks * (x ^ 2 + xs ^ 2) / 2 + bs - √((bs - ks * xs * x) ^ 2 + Dl ^ 2)) _ x :=
    ((((((hasDerivAt_id' _).fun_pow 2).add_const (xs ^ 2)).const_mul ks).div_const 2).add_const bs).fun_sub ((((((hasDerivAt_id' _).const_mul (ks * xs)).const_sub bs).fun_pow 2).add_const (Dl ^ 2)).sqrt (by positivity))
  rw [hder.deriv]
  ring

/-- For a positive relative red shift t, the fractional softening of the bond, 1 − (ν/ν₀)² = 1 − (1 − t)², equals 2t − t². -/
theorem fractional_softening_in_terms_of_red_shift (t : ℝ) (ht : 0 < t) :
    1 - (1 - t) ^ 2 = 2 * t - t ^ 2 := by
  ring

end TwoStateModelOfAHydrogen
